import Mathlib

/-!
# Vacancy charge states in silicon: dependence on the Fermi level

Vacancies in silicon carry charges q from −2 to +2, in units of the elementary charge. They are assumed dilute, non-interacting and in equilibrium at fixed temperature T, with doping moving only the Fermi level E_F. Let x = (E_F − E_i)/kT, where E_i is the intrinsic Fermi level and k is Boltzmann's constant. The neutral concentration C₀ is then independent of x, and charge state q has concentration C₀·A_q·exp(−qx), where A_q is its ratio to the neutral state in intrinsic material (A₀ = 1).

The positive coefficients b1, b2, b3, b4 are A₊₂, A₊₁, A₋₁, A₋₂, respectively. Ssym is the sum S = Σ A_q·exp(−qx) = C/C₀, with C the total vacancy concentration. The fraction of vacancies with charge q is f_q = A_q·exp(−qx)/S, and Mone is the mean charge ⟨q⟩ = Σ q·f_q. Derivatives are taken with respect to x.
-/

open Real

namespace VacancyChargeStatesInSiliconDependence

/-- The derivative of ln S with respect to x, where S is the ratio of total to neutral vacancy concentration, equals minus the mean vacancy charge: d(ln S)/dx = −⟨q⟩. -/
theorem deriv_log_total_vacancy_ratio_eq_neg_mean_charge (x b1 b2 b3 b4 Ssym Mone : ℝ) (hb1 : 0 < b1) (hb2 : 0 < b2) (hb3 : 0 < b3) (hb4 : 0 < b4)
    (eSsym : Ssym = b1 * exp ((-2) * x) + b2 * exp (-x) + 1 + b3 * exp x + b4 * exp (2 * x))
    (eMone : Mone = (2 * b1 * exp ((-2) * x) + b2 * exp (-x) - b3 * exp x - 2 * b4 * exp (2 * x)) / Ssym) :
    deriv (fun x ↦ log (b1 * exp ((-2) * x) + b2 * exp (-x) + 1 + b3 * exp x + b4 * exp (2 * x))) x = -Mone := by
  subst eMone eSsym
  have hder : HasDerivAt (fun x ↦ log (b1 * exp ((-2) * x) + b2 * exp (-x) + 1 + b3 * exp x + b4 * exp (2 * x))) _ x :=
    (((((((hasDerivAt_id' _).const_mul (-2)).exp.const_mul b1).fun_add ((hasDerivAt_id' _).fun_neg.exp.const_mul b2)).add_const 1).fun_add ((hasDerivAt_id' _).exp.const_mul b3)).fun_add (((hasDerivAt_id' _).const_mul 2).exp.const_mul b4)).log (by positivity)
  rw [hder.deriv]
  ring

/-- The fraction of doubly negative vacancies, f₋₂ = A₋₂·exp(2x)/S, obeys df₋₂/dx = −(−2 − ⟨q⟩)·f₋₂. -/
theorem deriv_doubly_negative_vacancy_fraction (x b1 b2 b3 b4 Ssym Mone : ℝ) (hb1 : 0 < b1) (hb2 : 0 < b2) (hb3 : 0 < b3) (hb4 : 0 < b4)
    (eSsym : Ssym = b1 * exp ((-2) * x) + b2 * exp (-x) + 1 + b3 * exp x + b4 * exp (2 * x))
    (eMone : Mone = (2 * b1 * exp ((-2) * x) + b2 * exp (-x) - b3 * exp x - 2 * b4 * exp (2 * x)) / Ssym) :
    deriv (fun x ↦ b4 * exp (2 * x) / (b1 * exp ((-2) * x) + b2 * exp (-x) + 1 + b3 * exp x + b4 * exp (2 * x))) x = (-((-2) - Mone)) * b4 * exp (2 * x) / Ssym := by
  subst eMone eSsym
  have hder : HasDerivAt (fun x ↦ b4 * exp (2 * x) / (b1 * exp ((-2) * x) + b2 * exp (-x) + 1 + b3 * exp x + b4 * exp (2 * x))) _ x :=
    (((hasDerivAt_id' _).const_mul 2).exp.const_mul b4).fun_div (((((((hasDerivAt_id' _).const_mul (-2)).exp.const_mul b1).fun_add ((hasDerivAt_id' _).fun_neg.exp.const_mul b2)).add_const 1).fun_add ((hasDerivAt_id' _).exp.const_mul b3)).fun_add (((hasDerivAt_id' _).const_mul 2).exp.const_mul b4)) (by positivity)
  rw [hder.deriv]
  field_simp
  ring

end VacancyChargeStatesInSiliconDependence
